import Mathlib

/-!
# Harmonic oscillator after a sudden change of frequency: algebraic steps

A particle of mass m is in the ground state of a harmonic oscillator when the angular frequency jumps instantaneously from A > 0 to B > 0, the centre staying fixed. The unchanged state is expanded in the new eigenstates. Energies are divided by ħ.

The dimensionless coordinate is y = x√(mB/ħ), with x the position. X is the variable of the Hermite generating function exp(2Xy − X²). The old and new ground-state Gaussians multiply to exp(−Ly²), where L = (1 + A/B)/2. Integrating exp(2Xy − X² − Ly²) over y generates the overlaps with the new eigenstates, up to normalisation.

The old and new lowering operators a and b obey a = ub + vb†, with u = (A + B)/(2√(AB)) and v = (A − B)/(2√(AB)). The mean quantum number after the jump, v² = (A − B)²/(4AB), is taken as given.
-/

open Real

namespace HarmonicOscillatorAfterASuddenChange

/-- For L > 0, completing the square in y turns the exponent 2Xy − X² − Ly² of the overlap generating integral into −L(y − X/L)² + (1/L − 1)X². -/
theorem overlap_exponent_complete_square (L y X : ℝ) (hL : 0 < L) :
    2 * X * y - X ^ 2 - L * y ^ 2 = (-L) * (y - X / L) ^ 2 + (1 / L - 1) * X ^ 2 := by
  field_simp
  ring

/-- With L = (1 + A/B)/2, the coefficient 1/L − 1 of X² left after completing the square equals −(A − B)/(A + B). -/
theorem overlap_exponent_coefficient_in_frequencies (A B : ℝ) (hA : 0 < A) (hB : 0 < B) :
    2 / (1 + A / B) - 1 = (-(A - B)) / (A + B) := by
  field_simp
  ring

/-- The Bogoliubov coefficients u = (A + B)/(2√(AB)) and v = (A − B)/(2√(AB)) satisfy u² − v² = 1. -/
theorem bogoliubov_coefficients_sq_sub_sq_eq_one (A B : ℝ) (hA : 0 < A) (hB : 0 < B) :
    ((A + B) / (2 * √(A * B))) ^ 2 - ((A - B) / (2 * √(A * B))) ^ 2 = 1 := by
  field_simp
  rw [Real.sq_sqrt (by positivity)]
  ring

/-- With mean quantum number ⟨k⟩ = (A − B)²/(4AB), the mean energy after the jump divided by ħ, B(⟨k⟩ + 1/2), equals (A² + B²)/(4A). -/
theorem mean_energy_from_mean_quantum_number (A B : ℝ) (hA : 0 < A) (hB : 0 < B) :
    B * ((A - B) ^ 2 / (4 * A * B) + 1 / 2) = (A ^ 2 + B ^ 2) / (4 * A) := by
  field_simp
  ring

/-- The mean energy after the jump, (A² + B²)/(4A), minus the initial ground-state energy A/2 equals (B² − A²)/(4A). This is the mean work done on the particle, with all energies divided by ħ. -/
theorem mean_work_of_frequency_jump (A B : ℝ) (hA : 0 < A) (hB : 0 < B) :
    (A ^ 2 + B ^ 2) / (4 * A) - A / 2 = (B ^ 2 - A ^ 2) / (4 * A) := by
  field_simp
  ring

end HarmonicOscillatorAfterASuddenChange
